import Mathlib

/-!
# Channel-length modulation in a double-gate fin: derivatives and an approximate Early voltage

An undoped n-channel double-gate fin transistor operates in saturation, with constant threshold voltage, potential uniform across the fin, and an electron drift speed that saturates at the field es. The gate overdrive is vg, the drain voltage w, and la = √(ε_si·t_si·t_ox/(2ε_ox)) is a length formed from fin and oxide permittivities and thicknesses.

The source-side region obeys the gradual-channel approximation, has length le (gate length minus saturated length ΔL), and ends at the potential V_dsat = vg·es·le/(vg+es·le). Write s = vg/(vg+es·le). The drain current is G·vg²/(vg+es·le), where G is twice the product of oxide capacitance per area, fin height and saturation velocity. At distance y into the saturated region, the potential exceeds V_dsat by la·es·sinh(y/la).

The Early voltage, current divided by output conductance, is (vg+es·le)·(cosh(ΔL/la)−s²). It is approximated by replacing the last factor with sinh(ΔL/la) = (w−V_dsat)/(la·es). All variables are positive.
-/

open Real

namespace ChannelLengthModulationInADouble

/-- At fixed onset field es and source-side length le, the derivative of V_dsat with respect to the overdrive vg is (1 − s)². -/
theorem saturation_potential_deriv_overdrive (es vg le : ℝ) (hes : 0 < es) (hvg : 0 < vg) (hle : 0 < le) :
    deriv (fun vg ↦ vg * es * le / (vg + es * le)) vg = (1 - vg / (vg + es * le)) ^ 2 := by
  have hder : HasDerivAt (fun vg ↦ vg * es * le / (vg + es * le)) _ vg :=
    (((hasDerivAt_id' _).mul_const es).mul_const le).fun_div ((hasDerivAt_id' _).add_const (es * le)) (by positivity)
  rw [hder.deriv]
  field_simp
  ring

/-- At fixed overdrive and onset field, the derivative of V_dsat with respect to the source-side length le is es·s². -/
theorem saturation_potential_deriv_source_side_length (es vg le : ℝ) (hes : 0 < es) (hvg : 0 < vg) (hle : 0 < le) :
    deriv (fun le ↦ vg * es * le / (vg + es * le)) le = es * (vg / (vg + es * le)) ^ 2 := by
  have hder : HasDerivAt (fun le ↦ vg * es * le / (vg + es * le)) _ le :=
    ((hasDerivAt_id' _).const_mul (vg * es)).fun_div (((hasDerivAt_id' _).const_mul es).const_add vg) (by positivity)
  rw [hder.deriv]
  field_simp
  ring

/-- At fixed overdrive and source-side length, the derivative of V_dsat with respect to the onset field es of velocity saturation is le·s². -/
theorem saturation_potential_deriv_onset_field (es vg le : ℝ) (hes : 0 < es) (hvg : 0 < vg) (hle : 0 < le) :
    deriv (fun es ↦ vg * es * le / (vg + es * le)) es = le * (vg / (vg + es * le)) ^ 2 := by
  have hder : HasDerivAt (fun es ↦ vg * es * le / (vg + es * le)) _ es :=
    (((hasDerivAt_id' _).const_mul vg).mul_const le).fun_div (((hasDerivAt_id' _).mul_const le).const_add vg) (by positivity)
  rw [hder.deriv]
  field_simp
  ring

/-- At fixed distance y and onset field es, the derivative of the potential rise la·es·sinh(y/la) with respect to the length la is −es·(u·cosh u − sinh u), where u = y/la. -/
theorem saturated_potential_rise_deriv_characteristic_length (y la es : ℝ) (hy : 0 < y) (hla : 0 < la) (hes : 0 < es) :
    deriv (fun la ↦ la * es * sinh (y / la)) la = (-es) * (y / la * cosh (y / la) - sinh (y / la)) := by
  have hder : HasDerivAt (fun la ↦ la * es * sinh (y / la)) _ la :=
    ((hasDerivAt_id' _).mul_const es).fun_mul ((hasDerivAt_const _ y).fun_div (hasDerivAt_id' _) (by positivity)).sinh
  rw [hder.deriv]
  field_simp
  ring

/-- At fixed overdrive and onset field, the drain current divided by G has the derivative −es·s² with respect to the source-side length le. -/
theorem scaled_drain_current_deriv_source_side_length (es vg le : ℝ) (hes : 0 < es) (hvg : 0 < vg) (hle : 0 < le) :
    deriv (fun le ↦ vg ^ 2 / (vg + es * le)) le = (-es) * (vg / (vg + es * le)) ^ 2 := by
  have hder : HasDerivAt (fun le ↦ vg ^ 2 / (vg + es * le)) _ le :=
    (hasDerivAt_const _ (vg ^ 2)).fun_div (((hasDerivAt_id' _).const_mul es).const_add vg) (by positivity)
  rw [hder.deriv]
  field_simp
  ring

/-- The approximate Early voltage (vg + es·le)·(w − V_dsat)/(la·es) equals ((w − vg)·le + w·vg/es)/la. -/
theorem approximate_early_voltage_simplified (la es vg le w : ℝ) (hla : 0 < la) (hes : 0 < es) (hvg : 0 < vg) (hle : 0 < le)
    (hw : 0 < w) :
    (vg + es * le) * (w - vg * es * le / (vg + es * le)) / (la * es) = ((w - vg) * le + w * vg / es) / la := by
  field_simp
  ring

end ChannelLengthModulationInADouble
